import Mathlib

/-!
# Superparticles in a classical electron gas: plasma frequency, collision length and Coulomb logarithm

A classical electron gas has number density ns, electron mass ms and elementary charge qs. It lies on a fixed neutralising background in a medium of permittivity es (SI units). It is replaced by point superparticles of weight w, with charge −w·qs, mass w·ms and density ns/w, keeping the velocities. A test superparticle moves at speed us through targets at rest, undergoing independent two-body Rutherford collisions with reduced mass w·ms/2.

The collision length is the impact parameter giving a 90° centre-of-mass deflection. The symbol a is its value at w = 1, namely qs²/(2π·es·ms·us²). Impact parameters are counted up to the cutoff Bc, chosen as us divided by the plasma frequency. Summing the forward velocity loss over these collisions gives a relaxation rate containing the Coulomb logarithm ½·ln(1 + Bc²/(w·a)²). All quantities are positive.
-/

open Real

namespace SuperparticlesInAClassicalElectronGas

/-- The squared plasma frequency formed from the superparticles' charge, density and mass equals that of the electron gas, ns·qs²/(es·ms), for every weight w > 0. -/
theorem plasma_frequency_sq_independent_of_weight (w ns ms qs es : ℝ) (hw : 0 < w) (hns : 0 < ns) (hms : 0 < ms) (hqs : 0 < qs)
    (hes : 0 < es) :
    w * qs * (ns / w) * (w * qs) / (es * w * ms) = ns * qs ^ 2 / (es * ms) := by
  field_simp

/-- The collision length of two superparticles with reduced mass w·ms/2 and relative speed us equals w times that of two electrons, qs²/(2π·es·ms·us²). -/
theorem collision_length_proportional_to_weight (w ms qs es us : ℝ) (hw : 0 < w) (hms : 0 < ms) (hqs : 0 < qs) (hes : 0 < es)
    (hus : 0 < us) :
    (w * qs) ^ 2 / (4 * π * es * (w * ms / 2) * us ^ 2) = w * qs ^ 2 / (2 * π * es * ms * us ^ 2) := by
  field_simp
  ring

/-- At fixed a and Bc, the derivative of the Coulomb logarithm ½·ln(1 + Bc²/(w·a)²) with respect to the weight w is −Bc²/(w·(Bc² + w²·a²)). -/
theorem deriv_coulomb_logarithm_wrt_weight (a Bc w : ℝ) (ha : 0 < a) (hBc : 0 < Bc) (hw : 0 < w) :
    deriv (fun w ↦ log (1 + Bc ^ 2 / (w * a) ^ 2) / 2) w = (-Bc ^ 2) / (w * (Bc ^ 2 + w ^ 2 * a ^ 2)) := by
  have hder : HasDerivAt (fun w ↦ log (1 + Bc ^ 2 / (w * a) ^ 2) / 2) _ w :=
    ((((hasDerivAt_const _ (Bc ^ 2)).fun_div (((hasDerivAt_id' _).mul_const a).fun_pow 2) (by positivity)).const_add 1).log (by positivity)).div_const 2
  rw [hder.deriv]
  field_simp
  ring

end SuperparticlesInAClassicalElectronGas
